import Mathlib

/-!
# Fermi-surface relaxation and density of states in a metal carrying a sound wave

A longitudinal sound wave strains a locally neutral free-electron metal with a spherical Fermi surface and degenerate electrons. The mean free path is much shorter than the wavelength. At time t the strain is ε = e0 cos(om t), positive in extension, with amplitude e0 and angular frequency om. To first order, the Fermi surface lies at the momentum pF[1 − ε/3 − anis (s² − 1/3)], where pF is the Fermi momentum without strain and s is the cosine of the angle to the wave's direction. So anis measures the anisotropic part of the distortion, which collisions remove with the relaxation time ta.

For the undistorted Fermi sphere, en is the Fermi energy, ms the electron mass and hb the reduced Planck constant. The electron density, both spins included, is (√(2 ms en))³/(3π² hb³).
-/

open Real

namespace FermiSurfaceRelaxationAndDensityOf

/-- The stated periodic anisotropy of the Fermi surface satisfies the relaxation equation under an oscillating strain: its rate of change plus anis/ta equals the strain rate. -/
theorem fermi_surface_anisotropy_satisfies_relaxation_equation (t om ta e0 anis : ℝ) (ht : 0 < t) (hom : 0 < om) (hta : 0 < ta) (he0 : 0 < e0)
    (eanis : anis = e0 * (om ^ 2 * ta ^ 2 * cos (om * t) - om * ta * sin (om * t)) / (1 + om ^ 2 * ta ^ 2)) :
    deriv (fun t ↦ e0 * (om ^ 2 * ta ^ 2 * cos (om * t) - om * ta * sin (om * t)) / (1 + om ^ 2 * ta ^ 2)) t + anis / ta = deriv (fun t ↦ e0 * cos (om * t)) t := by
  subst eanis
  have hder1 : HasDerivAt (fun t ↦ e0 * (om ^ 2 * ta ^ 2 * cos (om * t) - om * ta * sin (om * t)) / (1 + om ^ 2 * ta ^ 2)) _ t :=
    (((((hasDerivAt_id' _).const_mul om).cos.const_mul (om ^ 2 * ta ^ 2)).fun_sub (((hasDerivAt_id' _).const_mul om).sin.const_mul (om * ta))).const_mul e0).div_const (1 + om ^ 2 * ta ^ 2)
  have hder2 : HasDerivAt (fun t ↦ e0 * cos (om * t)) _ t :=
    ((hasDerivAt_id' _).const_mul om).cos.const_mul e0
  rw [hder1.deriv, hder2.deriv]
  field_simp
  ring

/-- The derivative of the electron density with respect to the Fermi energy, which is the density of states at the Fermi level, equals three times the electron density divided by twice the Fermi energy. -/
theorem density_of_states_eq_three_density_div_two_fermi_energy (en ms hb : ℝ) (hen : 0 < en) (hms : 0 < ms) (hhb : 0 < hb) :
    deriv (fun en ↦ (√(2 * ms * en)) ^ 3 / (3 * π ^ 2 * hb ^ 3)) en = 3 * (√(2 * ms * en)) ^ 3 / (3 * π ^ 2 * hb ^ 3) / (2 * en) := by
  have hder : HasDerivAt (fun en ↦ (√(2 * ms * en)) ^ 3 / (3 * π ^ 2 * hb ^ 3)) _ en :=
    ((((hasDerivAt_id' _).const_mul (2 * ms)).sqrt (by positivity)).fun_pow 3).div_const (3 * π ^ 2 * hb ^ 3)
  rw [hder.deriv]
  grind

end FermiSurfaceRelaxationAndDensityOf
